import Mathlib

/-!
# Waiting times between photocounts from a resonantly driven two-level atom

A closed two-level atom with population decay rate g is driven resonantly with constant Rabi frequency Om; a detector counts each photon independently with efficiency et. Each count leaves the atom in its ground state, so the counts form a renewal process. With Laplace variable p, Gp is the transform of the emission rate of an atom starting in the ground state, and wp that of the waiting-time density between counts. Taken as given are the expression for Gp, the renewal expression et·Gp/(1 + et·Gp) for the waiting-time transform, the steady emission rate I = g·Om²/(g² + 2·Om²), and the waiting-time density's leading term et·g·Om²·τ²/4 at short delay τ. The count rate is R = et·I. The symbol s is the saturation parameter 2·Om²/g², so Om = g·√(s/2), except in waiting_time_transform_at_saturation, where s means p/g.
-/

open Real

namespace WaitingTimesBetweenPhotocountsFromA

/-- For positive p, g, Om and et, inserting Gp = g·Om²/(p·(2p² + 3g·p + g² + 2·Om²)) into the renewal expression et·Gp/(1 + et·Gp) gives wp = et·g·Om²/(2p³ + 3g·p² + (g² + 2·Om²)·p + et·g·Om²). -/
theorem waiting_time_transform_from_renewal_relation (p g Om et Gp wp : ℝ) (hp : 0 < p) (hg : 0 < g) (hOm : 0 < Om) (het : 0 < et)
    (eGp : Gp = g * Om ^ 2 / (p * (2 * p ^ 2 + 3 * g * p + g ^ 2 + 2 * Om ^ 2)))
    (ewp : wp = et * g * Om ^ 2 / (2 * p ^ 3 + 3 * g * p ^ 2 + (g ^ 2 + 2 * Om ^ 2) * p + et * g * Om ^ 2)) :
    et * Gp / (1 + et * Gp) = wp := by
  subst ewp eGp
  field_simp
  ring

/-- With Om = g·√(s/2), the steady emission rate g·Om²/(g² + 2·Om²) equals (g/2)·s/(1 + s). -/
theorem steady_emission_rate_in_terms_of_saturation_parameter (g s : ℝ) (hg : 0 < g) (hs : 0 < s) :
    g * ((g * √(s / 2)) ^ 2 / (g ^ 2 + 2 * (g * √(s / 2)) ^ 2)) = g / 2 * s / (1 + s) := by
  field_simp
  rw [Real.sq_sqrt (by positivity)]
  ring

/-- At saturation and in units of the decay rate (g = 1, Om = 1/√2), the waiting-time transform equals et/(4y³ + y − (1 − et)) with y = s + 1/2. Here s > 0 is the scaled Laplace variable p/g. -/
theorem waiting_time_transform_at_saturation (s et : ℝ) (hs : 0 < s) (het : 0 < et)
    (hne : 4 * (s + 1 / 2) ^ 3 + (s + 1 / 2) - (1 - et) ≠ 0) :
    et * 1 * (1 / √2) ^ 2 / (2 * s ^ 3 + 3 * 1 * s ^ 2 + (1 ^ 2 + 2 * (1 / √2) ^ 2) * s + et * 1 * (1 / √2) ^ 2) = et / (4 * (s + 1 / 2) ^ 3 + (s + 1 / 2) - (1 - et)) := by
  grind

/-- With Om = g·√(s/2), the short-delay coefficient et·g·Om²/4 of τ² in the waiting-time density, divided by the count rate et·I, equals (1 + s)·g²/4, which does not depend on the efficiency et. -/
theorem short_wait_coefficient_over_count_rate_independent_of_efficiency (g s et : ℝ) (hg : 0 < g) (hs : 0 < s) (het : 0 < et) :
    et * g * (g * √(s / 2)) ^ 2 / 4 / (et * g * ((g * √(s / 2)) ^ 2 / (g ^ 2 + 2 * (g * √(s / 2)) ^ 2))) = (1 + s) * g ^ 2 / 4 := by
  field_simp
  rw [Real.sq_sqrt (by positivity)]
  ring

end WaitingTimesBetweenPhotocountsFromA
